import Mathlib

/-!
# Maxwell's formula for the thermal conductivity of a porous organosilicate dielectric

A solid matrix of thermal conductivity km holds spherical air pores of conductivity kp, which fill the volume fraction f. Heat flow is steady and source-free and obeys Fourier's law; temperature and normal heat flux are continuous at pore surfaces. Maxwell's formula gives the effective conductivity kmx = km·(kp + 2km + 2f(kp − km))/(kp + 2km − f(kp − km)). The contrast between the phases is bt = (kp − km)/(kp + 2km).

A single pore has radius a, and r is the distance from its centre. The imposed temperature gradient has magnitude G. Temperatures are written without their factor cos θ, where θ is the angle from the gradient direction. The length b is the outer radius of a concentric matrix shell around the pore, and d is the centre-to-centre distance to a neighbouring pore along the gradient direction.
-/

open Real

namespace MaxwellSFormulaForTheThermal

/-- The temperature fields inside and outside a single pore have the same value at the pore surface r = a. -/
theorem temperature_continuous_at_pore_surface (km kp a G : ℝ) (hkm : 0 < km) (hkp : 0 < kp) (ha : 0 < a) (hG : 0 < G) :
    3 * km / (kp + 2 * km) * G * a = G * a - (kp - km) / (kp + 2 * km) * G * a ^ 3 / a ^ 2 := by
  field_simp
  ring

/-- For the temperature fields inside and outside a single pore, conductivity times radial temperature derivative is the same on both sides of the surface r = a. -/
theorem normal_flux_continuous_at_pore_surface (km kp a G : ℝ) (hkm : 0 < km) (hkp : 0 < kp) (ha : 0 < a) (hG : 0 < G) :
    kp * deriv (fun r ↦ 3 * km / (kp + 2 * km) * G * r) a = km * deriv (fun r ↦ G * r - (kp - km) / (kp + 2 * km) * G * a ^ 3 / r ^ 2) a := by
  have hder1 : HasDerivAt (fun r ↦ 3 * km / (kp + 2 * km) * G * r) _ a :=
    (hasDerivAt_id' _).const_mul (3 * km / (kp + 2 * km) * G)
  have hder2 : HasDerivAt (fun r ↦ G * r - (kp - km) / (kp + 2 * km) * G * a ^ 3 / r ^ 2) _ a :=
    ((hasDerivAt_id' _).const_mul G).fun_sub ((hasDerivAt_const _ ((kp - km) / (kp + 2 * km) * G * a ^ 3)).fun_div ((hasDerivAt_id' _).fun_pow 2) (by positivity))
  rw [hder1.deriv, hder2.deriv]
  field_simp
  ring

/-- Maxwell's effective conductivity divided by the matrix conductivity equals (1 + 2·f·bt)/(1 − f·bt). -/
theorem maxwell_ratio_in_terms_of_contrast (km kp f bt kmx : ℝ) (hkm : 0 < km) (hkp : 0 < kp) (hf : 0 < f)
    (hne : kp + 2 * km - f * (kp - km) ≠ 0) (hne1 : 1 - f * bt ≠ 0)
    (ebt : bt = (kp - km) / (kp + 2 * km))
    (ekmx : kmx = km * (kp + 2 * km + 2 * f * (kp - km)) / (kp + 2 * km - f * (kp - km))) :
    kmx / km = (1 + 2 * f * bt) / (1 - f * bt) := by
  subst ekmx ebt
  field_simp

/-- For the temperature field g(r) in the matrix shell around a pore, km·b·g′(b)/g(b) equals Maxwell's effective conductivity at the pore fraction a³/b³. -/
theorem coated_pore_conductivity_eq_maxwell (km kp a b G : ℝ) (hkm : 0 < km) (hkp : 0 < kp) (ha : 0 < a) (hb : 0 < b) (hG : 0 < G)
    (hne : G * b - (kp - km) / (kp + 2 * km) * G * a ^ 3 / b ^ 2 ≠ 0)
    (hne1 : kp + 2 * km - a ^ 3 / b ^ 3 * (kp - km) ≠ 0) :
    km * b * deriv (fun r ↦ G * r - (kp - km) / (kp + 2 * km) * G * a ^ 3 / r ^ 2) b / (G * b - (kp - km) / (kp + 2 * km) * G * a ^ 3 / b ^ 2) = km * (kp + 2 * km + 2 * (a ^ 3 / b ^ 3) * (kp - km)) / (kp + 2 * km - a ^ 3 / b ^ 3 * (kp - km)) := by
  have hder : HasDerivAt (fun r ↦ G * r - (kp - km) / (kp + 2 * km) * G * a ^ 3 / r ^ 2) _ b :=
    ((hasDerivAt_id' _).const_mul G).fun_sub ((hasDerivAt_const _ ((kp - km) / (kp + 2 * km) * G * a ^ 3)).fun_div ((hasDerivAt_id' _).fun_pow 2) (by positivity))
  rw [hder.deriv]
  field_simp
  ring

/-- With the pore conductivity set to zero, Maxwell's formula gives a ratio of effective to matrix conductivity of 2(1 − f)/(2 + f). -/
theorem maxwell_ratio_for_nonconducting_pores (km f : ℝ) (hkm : 0 < km) (hf : 0 < f) (hne : 0 + 2 * km - f * (0 - km) ≠ 0) :
    km * (0 + 2 * km + 2 * f * (0 - km)) / (0 + 2 * km - f * (0 - km)) / km = 2 * (1 - f) / (2 + f) := by
  grind

/-- The derivative of Maxwell's effective conductivity with respect to the pore conductivity kp is 9·f·km²/(kp + 2km − f(kp − km))². -/
theorem deriv_maxwell_conductivity_wrt_pore_conductivity (km kp f : ℝ) (hkm : 0 < km) (hkp : 0 < kp) (hf : 0 < f)
    (hne : kp + 2 * km - f * (kp - km) ≠ 0) (hne1 : (kp + 2 * km - f * (kp - km)) ^ 2 ≠ 0) :
    deriv (fun kp ↦ km * (kp + 2 * km + 2 * f * (kp - km)) / (kp + 2 * km - f * (kp - km))) kp = 9 * f * km ^ 2 / (kp + 2 * km - f * (kp - km)) ^ 2 := by
  have hder : HasDerivAt (fun kp ↦ km * (kp + 2 * km + 2 * f * (kp - km)) / (kp + 2 * km - f * (kp - km))) _ kp :=
    ((((hasDerivAt_id' _).add_const (2 * km)).fun_add (((hasDerivAt_id' _).sub_const km).const_mul (2 * f))).const_mul km).fun_div (((hasDerivAt_id' _).add_const (2 * km)).fun_sub (((hasDerivAt_id' _).sub_const km).const_mul f)) hne
  rw [hder.deriv]
  ring

/-- The pore fraction f is recovered from Maxwell's effective conductivity kmx as (kmx − km)(kp + 2km)/((kmx + 2km)(kp − km)). -/
theorem pore_fraction_from_maxwell_conductivity (km kp f kmx : ℝ) (hkm : 0 < km) (hkp : 0 < kp) (hf : 0 < f)
    (hne : kp + 2 * km - f * (kp - km) ≠ 0) (hne1 : (kmx + 2 * km) * (kp - km) ≠ 0)
    (ekmx : kmx = km * (kp + 2 * km + 2 * f * (kp - km)) / (kp + 2 * km - f * (kp - km))) :
    (kmx - km) * (kp + 2 * km) / ((kmx + 2 * km) * (kp - km)) = f := by
  subst ekmx
  grind

/-- At distance d along the gradient direction, the temperature disturbance of a pore has a gradient of 2·bt·(a/d)³ relative to the imposed gradient G. -/
theorem relative_gradient_change_from_neighbour_pore (km kp a G d bt : ℝ) (hkm : 0 < km) (hkp : 0 < kp) (ha : 0 < a) (hG : 0 < G) (hd : 0 < d)
    (ebt : bt = (kp - km) / (kp + 2 * km)) :
    deriv (fun r ↦ (-((kp - km) / (kp + 2 * km))) * G * a ^ 3 / r ^ 2) d / G = 2 * bt * (a / d) ^ 3 := by
  subst ebt
  have hder : HasDerivAt (fun r ↦ (-((kp - km) / (kp + 2 * km))) * G * a ^ 3 / r ^ 2) _ d :=
    (hasDerivAt_const _ ((-((kp - km) / (kp + 2 * km))) * G * a ^ 3)).fun_div ((hasDerivAt_id' _).fun_pow 2) (by positivity)
  rw [hder.deriv]
  field_simp
  ring

/-- The relative gradient change 2·bt·(a/d)³ equals 3·bt/(2π) times the pore fraction 4πa³/(3d³), which corresponds to one pore per volume d³. -/
theorem neighbour_gradient_change_in_terms_of_pore_fraction (km kp a d bt : ℝ) (hkm : 0 < km) (hkp : 0 < kp) (ha : 0 < a) (hd : 0 < d)
    (ebt : bt = (kp - km) / (kp + 2 * km)) :
    2 * bt * (a / d) ^ 3 = 3 * (4 * π * a ^ 3 / (3 * d ^ 3)) * bt / (2 * π) := by
  subst ebt
  field_simp
  ring

end MaxwellSFormulaForTheThermal
